import Mathlib

/-!
# Vertical ionisation energy of a strongly coupled donor in a polar crystal

An electron in a parabolic band of mass m is bound to a singly charged donor in a polar crystal. The lattice follows the mean electron density (adiabatic limit), and the trial orbital is ψ ∝ exp(−r/a). Energies are in units of R_m, the hydrogen Rydberg energy with the electron mass replaced by m.

With ε_s and ε_∞ the static and high-frequency dielectric constants, sv = 1/ε_s and gv = (5/16)(1/ε_∞ − 1/ε_s). In the last two theorems q = ε_∞ and x = ε_s/ε_∞, so that 1/(x·q) = 1/ε_s.

The premise is the energy y² − 2(sv + gv)y, where y is the hydrogen Bohr radius for mass m divided by a. Its minimum is at y = sv + gv. Vertical ionisation takes the electron to the bare band edge while the lattice keeps its distortion.
-/

open Real

namespace VerticalIonisationEnergyOfAStrongly

/-- At y = sv + gv, the electron's attraction to the screened donor and to the lattice distortion, 2(sv + 2gv)y, minus its kinetic energy y², equals (sv + gv)(sv + 3gv). This difference is the vertical ionisation energy in units of R_m. -/
theorem vertical_ionisation_energy_factored (sv gv : ℝ) (hsv : 0 < sv) (hgv : 0 < gv) :
    2 * (sv + 2 * gv) * (sv + gv) - (sv + gv) ^ 2 = (sv + gv) * (sv + 3 * gv) := by
  ring

/-- The factor sv + gv, written with the dielectric constants, equals (5 + 11/x)/(16q). -/
theorem s_add_g_in_terms_of_dielectric_ratio (x q : ℝ) (hx : 0 < x) (hq : 0 < q) :
    1 / (x * q) + 5 * (1 / q - 1 / (x * q)) / 16 = (5 + 11 / x) / (16 * q) := by
  ring

/-- The factor sv + 3gv, written with the dielectric constants, equals (15 + 1/x)/(16q). -/
theorem s_add_three_g_in_terms_of_dielectric_ratio (x q : ℝ) (hx : 0 < x) (hq : 0 < q) :
    1 / (x * q) + 15 * (1 / q - 1 / (x * q)) / 16 = (15 + 1 / x) / (16 * q) := by
  ring

end VerticalIonisationEnergyOfAStrongly
